import Mathlib

/-!
# Two-level voltage step that moves a capacitor plate without ringing

An undamped plate on a linear spring of stiffness ks faces a fixed electrode, forming a parallel-plate capacitor of area As, permittivity es and rest gap gs. The voltage is Vs, the travel toward the electrode is x (in the voltage ratio, the target travel), and the capacitance is es·As/(gs−x). With scaled travel u = x/gs, load bs = es·As·Vs²/(2·ks·gs³) and time scaled by the natural angular frequency, the motion obeys u″ = −u + bs/(1−u)², with potential U = u²/2 − bs·u/(1−u). The plate starts from rest at u = 0, and p is the scaled target travel. The first load p(1−p)/2 acts until the velocity vanishes; then the holding load p(1−p)² balances the spring at the target. The theorems are algebra and calculus steps in the analysis of this drive.
-/

open Real

namespace TwoLevelVoltageStepThatMoves

/-- The electrostatic force, Vs²/2 times the derivative of the capacitance with respect to the travel x, equals es·As·Vs²/(2(gs−x)²). -/
theorem electrostatic_force_from_capacitance_derivative (x gs As es Vs : ℝ) (hx : 0 < x) (hgs : 0 < gs) (hAs : 0 < As) (hes : 0 < es)
    (hVs : 0 < Vs) (hne : gs - x ≠ 0) (hne1 : 2 * (gs - x) ^ 2 ≠ 0) :
    Vs ^ 2 / 2 * deriv (fun x ↦ es * As / (gs - x)) x = es * As * Vs ^ 2 / (2 * (gs - x) ^ 2) := by
  have hder : HasDerivAt (fun x ↦ es * As / (gs - x)) _ x :=
    (hasDerivAt_const _ (es * As)).fun_div ((hasDerivAt_id' _).const_sub gs) hne
  rw [hder.deriv]
  field_simp
  ring

/-- The quantity −2U, which is the squared scaled velocity after a start from rest at u = 0 under the constant load bs, equals u[2·bs − u(1−u)]/(1−u). -/
theorem squared_velocity_from_rest_at_constant_load (bs u : ℝ) (hbs : 0 < bs) (hu : 0 < u) (hne : 1 - u ≠ 0) :
    (-2) * (u ^ 2 / 2 - bs * u / (1 - u)) = u * (2 * bs - u * (1 - u)) / (1 - u) := by
  field_simp
  ring

/-- The bracket (u+p)(1−u) − 2p(1−p), which occurs in the potential difference between u and p under the holding load, equals (u−p) − (u²+up−2p²). -/
theorem holding_potential_bracket_expansion (u p : ℝ) (hu : 0 < u) (hp : 0 < p) :
    (u + p) * (1 - u) - 2 * p * (1 - p) = u - p - (u ^ 2 + u * p - 2 * p ^ 2) := by
  ring

/-- Under the holding load, the potential at u minus the potential at the target p equals (u−p)²(1−2p−u)/(2(1−u)). -/
theorem holding_potential_difference_factorization (u p : ℝ) (hu : 0 < u) (hp : 0 < p) (hne : 1 - u ≠ 0) (hne1 : 1 - p ≠ 0)
    (hne2 : 2 * (1 - u) ≠ 0) :
    u ^ 2 / 2 - p * (1 - p) ^ 2 * u / (1 - u) - (p ^ 2 / 2 - p * (1 - p) ^ 2 * p / (1 - p)) = (u - p) ^ 2 * (1 - 2 * p - u) / (2 * (1 - u)) := by
  field_simp
  ring

/-- The derivative of the holding load p(1−p)² with respect to the target p is (1−p)(1−3p). -/
theorem holding_load_derivative_with_respect_to_target (p : ℝ) (hp : 0 < p) :
    deriv (fun p ↦ p * (1 - p) ^ 2) p = (1 - p) * (1 - 3 * p) := by
  have hder : HasDerivAt (fun p ↦ p * (1 - p) ^ 2) _ p :=
    (hasDerivAt_id' _).fun_mul (((hasDerivAt_id' _).const_sub 1).fun_pow 2)
  rw [hder.deriv]
  ring

/-- Under the first load, the expression p(1−p)u/(1−u) − u² for the squared scaled velocity factors as u(p−u)(1−p−u)/(1−u). -/
theorem squared_velocity_under_first_load_factorization (u p : ℝ) (hu : 0 < u) (hp : 0 < p) (hne : 1 - u ≠ 0) :
    p * (1 - p) * u / (1 - u) - u ^ 2 = u * (p - u) * (1 - p - u) / (1 - u) := by
  field_simp
  ring

/-- At the target u = p under the first load, the scaled spring and electrostatic forces add up to the scaled acceleration −p(1−2p)/(2(1−p)). -/
theorem acceleration_at_target_under_first_load (p : ℝ) (hp : 0 < p) (hne : (1 - p) ^ 2 ≠ 0) (hne1 : 2 * (1 - p) ≠ 0) :
    (-p) + p * (1 - p) / 2 / (1 - p) ^ 2 = (-p) * (1 - 2 * p) / (2 * (1 - p)) := by
  grind

/-- The holding load minus the first load equals p(1−p)(1−2p)/2. -/
theorem load_jump_at_switch (p : ℝ) (hp : 0 < p) :
    p * (1 - p) ^ 2 - p * (1 - p) / 2 = p * (1 - p) * (1 - 2 * p) / 2 := by
  ring

/-- For the target travel x, the squared first voltage ks·gs·x(gs−x)/(es·As) divided by the squared holding voltage 2·ks·x(gs−x)²/(es·As) equals gs/(2(gs−x)). -/
theorem ratio_of_squared_voltage_levels (x gs ks As es : ℝ) (hx : 0 < x) (hgs : 0 < gs) (hks : 0 < ks) (hAs : 0 < As)
    (hes : 0 < es) (hne : 2 * ks * x * (gs - x) ^ 2 / (es * As) ≠ 0)
    (hne1 : 2 * (gs - x) ≠ 0) :
    ks * gs * x * (gs - x) / (es * As) / (2 * ks * x * (gs - x) ^ 2 / (es * As)) = gs / (2 * (gs - x)) := by
  field_simp

/-- The radicand 1 − 8p(1−p)² in the turning point after a single step to the holding load factors as (1−2p)(1−6p+4p²). -/
theorem single_step_turning_point_radicand_factorization (p : ℝ) (hp : 0 < p) :
    1 - 8 * p * (1 - p) ^ 2 = (1 - 2 * p) * (1 - 6 * p + 4 * p ^ 2) := by
  ring

/-- For a switch at the position u, the holding potential at u plus the kinetic energy (minus the potential at u under the first load), less the holding potential at the target p, equals p(1−2p)(p−u)/(2(1−u)). -/
theorem residual_energy_after_mistimed_switch (u p : ℝ) (hu : 0 < u) (hp : 0 < p) (hne : 1 - u ≠ 0) (hne1 : 1 - p ≠ 0)
    (hne2 : 2 * (1 - u) ≠ 0) :
    u ^ 2 / 2 - p * (1 - p) ^ 2 * u / (1 - u) - (u ^ 2 / 2 - p * (1 - p) / 2 * u / (1 - u)) - (p ^ 2 / 2 - p * (1 - p) ^ 2 * p / (1 - p)) = p * (1 - 2 * p) * (p - u) / (2 * (1 - u)) := by
  field_simp
  ring

end TwoLevelVoltageStepThatMoves
